import Mathlib

/-!
# The logistic fringe-field profile of a sector magnet

At a pole face of a sector magnet, the median-plane field rises from zero to its interior value B₀ as B₀h(u), where u is the distance into the magnet along the face normal, measured from the effective edge. The profile is assumed to be logistic, h(u) = 1/(1 + exp(−u/ℓ)), with a length parameter ℓ > 0. Two integrals of the profile enter the fringe correction to vertical focusing: A(u), the integral of h from −∞ to u, which sets how far an ion has turned, and the fringe length ∫h(1 − h) du.

In the theorems, x is the dimensionless distance u/ℓ, and hx = 1/(1 + exp(−x)) is the value of the profile there, the field as a fraction of B₀. Derivatives are taken with respect to x, and log is the natural logarithm.
-/

open Real

namespace TheLogisticFringeFieldProfileOf

/-- The derivative of log(1 + exp x) with respect to x = u/ℓ equals the logistic fringe profile hx. -/
theorem log_one_add_exp_is_antiderivative_of_fringe_profile (x hx : ℝ) (ehx : hx = 1 / (1 + exp (-x))) :
    deriv (fun x ↦ log (1 + exp x)) x = hx := by
  subst ehx
  have hder : HasDerivAt (fun x ↦ log (1 + exp x)) _ x :=
    ((hasDerivAt_id' _).exp.const_add 1).log (by positivity)
  rw [hder.deriv]
  simp only [Real.exp_add, Real.exp_sub, Real.exp_neg]
  field_simp
  ring

/-- The derivative of the logistic fringe profile with respect to x = u/ℓ equals hx(1 − hx). -/
theorem fringe_profile_deriv_eq_profile_mul_one_sub_profile (x hx : ℝ) (ehx : hx = 1 / (1 + exp (-x))) :
    deriv (fun x ↦ 1 / (1 + exp (-x))) x = hx * (1 - hx) := by
  subst ehx
  have hder : HasDerivAt (fun x ↦ 1 / (1 + exp (-x))) _ x :=
    (hasDerivAt_const _ 1).fun_div ((hasDerivAt_id' _).fun_neg.exp.const_add 1) (by positivity)
  rw [hder.deriv]
  field_simp
  ring

end TheLogisticFringeFieldProfileOf
